import Mathlib

/-!
# Gate depletion and pinch-off voltage of a buried n-channel on a p-body

A planar stack consists of gate, oxide, an n-layer of thickness d and a p-body. The n-layer is contacted at 0 V. Doping is uniform, the junction is abrupt, the oxide and interface charge is fixed, and the depletion approximation holds.

q is the elementary charge, eps the permittivity of the semiconductor, Co the oxide capacitance per area, Nd the net donor density of the layer and Na the net acceptor density of the body. U is the flat-band voltage, referred to the n-layer, minus the gate voltage. xsol is the depth of the depletion region under the oxide while a neutral sheet remains. Vj is the total potential drop across the junction, built-in potential plus reverse bias. Wns and Wps are the junction's depletion widths on the n-side and the p-side. At pinch-off, the gate-side depletion region has the depth d − Wns.
-/

open Real

namespace GateDepletionAndPinchOffVoltage

/-- The depth xsol of the surface depletion region, as a function of the gate voltage's distance U below flat band, has the derivative 1/(q·Nd·(1/Co + xsol/eps)). -/
theorem deriv_surface_depletion_depth_wrt_gate_voltage_below_flat_band (q eps Nd Co U xsol : ℝ) (hq : 0 < q) (heps : 0 < eps) (hNd : 0 < Nd) (hCo : 0 < Co)
    (hU : 0 < U) (hne : q * Nd * (1 / Co + xsol / eps) ≠ 0)
    (exsol : xsol = (-eps) / Co + √((eps / Co) ^ 2 + 2 * eps * U / (q * Nd))) :
    deriv (fun U ↦ (-eps) / Co + √((eps / Co) ^ 2 + 2 * eps * U / (q * Nd))) U = 1 / (q * Nd * (1 / Co + xsol / eps)) := by
  subst exsol
  have hder : HasDerivAt (fun U ↦ (-eps) / Co + √((eps / Co) ^ 2 + 2 * eps * U / (q * Nd))) _ U :=
    (((((hasDerivAt_id' _).const_mul (2 * eps)).div_const (q * Nd)).const_add ((eps / Co) ^ 2)).sqrt (by positivity)).const_add ((-eps) / Co)
  rw [hder.deriv]
  field_simp
  ring

/-- The pinch-off voltage, measured from the flat-band voltage, has the derivative (d − Wns + eps/Co)/(Wns + Wps) with respect to the junction drop Vj. -/
theorem deriv_pinch_off_voltage_wrt_junction_drop (q eps Nd Na Vj Co d Wns Wps : ℝ) (hq : 0 < q) (heps : 0 < eps) (hNd : 0 < Nd)
    (hNa : 0 < Na) (hVj : 0 < Vj) (hCo : 0 < Co) (hd : 0 < d)
    (eWns : Wns = √(2 * eps * Vj * Na / (q * Nd * (Na + Nd)))) (eWps : Wps = Nd * Wns / Na) :
    deriv (fun Vj ↦ (-q) * Nd * (d - √(2 * eps * Vj * Na / (q * Nd * (Na + Nd)))) * (1 / Co + (d - √(2 * eps * Vj * Na / (q * Nd * (Na + Nd)))) / (2 * eps))) Vj = (d - Wns + eps / Co) / (Wns + Wps) := by
  subst eWps eWns
  have hder : HasDerivAt (fun Vj ↦ (-q) * Nd * (d - √(2 * eps * Vj * Na / (q * Nd * (Na + Nd)))) * (1 / Co + (d - √(2 * eps * Vj * Na / (q * Nd * (Na + Nd)))) / (2 * eps))) _ Vj :=
    (((((((hasDerivAt_id' _).const_mul (2 * eps)).mul_const Na).div_const (q * Nd * (Na + Nd))).sqrt (by positivity)).const_sub d).const_mul ((-q) * Nd)).fun_mul ((((((((hasDerivAt_id' _).const_mul (2 * eps)).mul_const Na).div_const (q * Nd * (Na + Nd))).sqrt (by positivity)).const_sub d).div_const (2 * eps)).const_add (1 / Co))
  rw [hder.deriv]
  field_simp
  ring

end GateDepletionAndPinchOffVoltage
